import Mathlib

/-!
# Elastic and mixing free energies of a swelling polymer network

A polymer network swells in a pure solvent, with additive volumes. Free energies are counted per unit dry volume.

The stretches l1, l2, l3 are swollen lengths divided by dry lengths along three axes. The elastic energy is taken to be neo-Hookean with a logarithmic volume term, (gs/2)(l1² + l2² + l3² − 3) − b·gs·ln(l1·l2·l3), where gs is the dry shear modulus and b is a dimensionless coefficient.

Jv is the swollen volume divided by the dry volume, so 1/Jv is the polymer volume fraction. Mixing is assumed to follow the Flory–Huggins law, with interaction parameter kc (χ) and no translational entropy for the network. Wm is the mixing free energy in units of RT/V₁, where R is the gas constant, T the temperature and V₁ the solvent molar volume. The quantities l1, l2, l3, gs, b, Jv and kc are assumed positive.
-/

open Real

namespace ElasticAndMixingFreeEnergiesOf

/-- At fixed l2 and l3, the derivative of the neo-Hookean elastic energy with respect to the stretch l1 is gs·(l1 − b/l1). -/
theorem elastic_energy_derivative_in_stretch (l1 l2 l3 gs b : ℝ) (hl1 : 0 < l1) (hl2 : 0 < l2) (hl3 : 0 < l3) (hgs : 0 < gs)
    (hb : 0 < b) :
    deriv (fun l1 ↦ gs / 2 * (l1 ^ 2 + l2 ^ 2 + l3 ^ 2 - 3) - b * gs * log (l1 * l2 * l3)) l1 = gs * (l1 - b / l1) := by
  have hder : HasDerivAt (fun l1 ↦ gs / 2 * (l1 ^ 2 + l2 ^ 2 + l3 ^ 2 - 3) - b * gs * log (l1 * l2 * l3)) _ l1 :=
    ((((((hasDerivAt_id' _).fun_pow 2).add_const (l2 ^ 2)).add_const (l3 ^ 2)).sub_const 3).const_mul (gs / 2)).fun_sub (((((hasDerivAt_id' _).mul_const l2).mul_const l3).log (by positivity)).const_mul (b * gs))
  rw [hder.deriv]
  field_simp
  ring

/-- The Flory–Huggins mixing energy Wm = (Jv − 1)·[ln(1 − 1/Jv) + kc/Jv] equals the sum of the logarithmic term (Jv − 1)·ln(1 − 1/Jv) and the interaction term kc·(1 − 1/Jv). -/
theorem mixing_energy_as_logarithmic_plus_interaction_term (Jv kc Wm : ℝ) (hJv : 0 < Jv) (hkc : 0 < kc)
    (eWm : Wm = (Jv - 1) * (log (1 - 1 / Jv) + kc / Jv)) :
    Wm = (Jv - 1) * log (1 - 1 / Jv) + kc * (1 - 1 / Jv) := by
  subst eWm
  field_simp

end ElasticAndMixingFreeEnergiesOf
